import Mathlib

/-!
# Ideal-gas activation parameters and the choice of standard pressure

In transition-state theory (equilibrium, classical crossing, no recrossing), an elementary ideal-gas step of molecularity mo has the rate constant k = (k_B·t/h)·(Rg·t/p0s)^(mo−1)·exp(−Gs/(Rg·t)) in concentration units. Here t is the temperature, p0s is the standard pressure, and Rg, k_B and h are the molar gas, Boltzmann and Planck constants. The Arrhenius activation energy is Rg·t²·d(log k)/dt, where log is the natural logarithm.

Gs, Hs and Ss are the standard Gibbs energy, enthalpy and entropy of activation at p0s. They are modelled by Gs = g0 − g1·t − g2·t·log t, Hs = g0 + g2·t and Ss = g1 + g2·(log t + 1), with positive constants g0, g1 and g2.

At another standard pressure p1s, the Gibbs energy of activation is taken to be Gnew = Gs + (1 − mo)·Rg·t·log(p1s/p0s), and the entropy of activation is Snew = −dGnew/dt.
-/

open Real

namespace IdealGasActivationParametersAndThe

/-- For the model Gibbs energy of activation g0 − g1·t − g2·t·log t, minus the temperature derivative equals the model entropy of activation Ss = g1 + g2·(log t + 1). -/
theorem model_activation_entropy_eq_neg_deriv_gibbs (t g0 g1 g2 Ss : ℝ) (ht : 0 < t) (hg0 : 0 < g0) (hg1 : 0 < g1) (hg2 : 0 < g2)
    (eSs : Ss = g1 + g2 * (log t + 1)) :
    -deriv (fun t ↦ g0 - g1 * t - g2 * t * log t) t = Ss := by
  subst eSs
  have hder : HasDerivAt (fun t ↦ g0 - g1 * t - g2 * t * log t) _ t :=
    (((hasDerivAt_id' _).const_mul g1).const_sub g0).fun_sub (((hasDerivAt_id' _).const_mul g2).fun_mul ((hasDerivAt_id' _).log (by positivity)))
  rw [hder.deriv]
  field_simp
  ring

/-- The model Gibbs energy, entropy and enthalpy of activation satisfy Gs + t·Ss = Hs. -/
theorem model_gibbs_add_temperature_mul_entropy_eq_enthalpy (t g0 g1 g2 Gs Hs Ss : ℝ) (ht : 0 < t) (hg0 : 0 < g0) (hg1 : 0 < g1) (hg2 : 0 < g2)
    (eGs : Gs = g0 - g1 * t - g2 * t * log t) (eHs : Hs = g0 + g2 * t)
    (eSs : Ss = g1 + g2 * (log t + 1)) :
    Gs + t * Ss = Hs := by
  subst eSs eHs eGs
  ring

/-- In the model, the enthalpy of activation Gnew + t·Snew at the standard pressure p1s equals the enthalpy of activation Hs at p0s. -/
theorem model_activation_enthalpy_independent_of_standard_pressure (t Rg p0s p1s g0 g1 g2 mo Gs Gnew Hs Snew : ℝ) (ht : 0 < t) (hRg : 0 < Rg)
    (hp0s : 0 < p0s) (hp1s : 0 < p1s) (hg0 : 0 < g0) (hg1 : 0 < g1) (hg2 : 0 < g2)
    (hmo : 0 < mo) (eGs : Gs = g0 - g1 * t - g2 * t * log t)
    (eGnew : Gnew = Gs + (1 - mo) * Rg * t * log (p1s / p0s)) (eHs : Hs = g0 + g2 * t)
    (eSnew : Snew = -deriv (fun t ↦ g0 - g1 * t - g2 * t * log t + (1 - mo) * Rg * t * log (p1s / p0s)) t) :
    Gnew + t * Snew = Hs := by
  subst eSnew eHs eGnew eGs
  have hder : HasDerivAt (fun t ↦ g0 - g1 * t - g2 * t * log t + (1 - mo) * Rg * t * log (p1s / p0s)) _ t :=
    ((((hasDerivAt_id' _).const_mul g1).const_sub g0).fun_sub (((hasDerivAt_id' _).const_mul g2).fun_mul ((hasDerivAt_id' _).log (by positivity)))).fun_add (((hasDerivAt_id' _).const_mul ((1 - mo) * Rg)).mul_const (log (p1s / p0s)))
  rw [hder.deriv]
  field_simp
  ring

/-- In the model, changing the standard pressure from p0s to p1s changes the entropy of activation from Ss to Snew = Ss + (mo − 1)·Rg·log(p1s/p0s). -/
theorem model_activation_entropy_shift_with_standard_pressure (t Rg p0s p1s g0 g1 g2 mo Snew Ss : ℝ) (ht : 0 < t) (hRg : 0 < Rg) (hp0s : 0 < p0s)
    (hp1s : 0 < p1s) (hg0 : 0 < g0) (hg1 : 0 < g1) (hg2 : 0 < g2) (hmo : 0 < mo)
    (eSnew : Snew = -deriv (fun t ↦ g0 - g1 * t - g2 * t * log t + (1 - mo) * Rg * t * log (p1s / p0s)) t)
    (eSs : Ss = g1 + g2 * (log t + 1)) :
    Snew = Ss + (mo - 1) * Rg * log (p1s / p0s) := by
  subst eSs eSnew
  have hder : HasDerivAt (fun t ↦ g0 - g1 * t - g2 * t * log t + (1 - mo) * Rg * t * log (p1s / p0s)) _ t :=
    ((((hasDerivAt_id' _).const_mul g1).const_sub g0).fun_sub (((hasDerivAt_id' _).const_mul g2).fun_mul ((hasDerivAt_id' _).log (by positivity)))).fun_add (((hasDerivAt_id' _).const_mul ((1 - mo) * Rg)).mul_const (log (p1s / p0s)))
  rw [hder.deriv]
  field_simp
  ring

end IdealGasActivationParametersAndThe
